import Mathlib

/-!
# Step response and mean delay of a ladder model of an open-ended RC line

A uniform, initially uncharged line with total resistance R and capacitance C, without inductance or leakage, is stepped to voltage V₀ at one end; the other end is open. It is modelled by Nn equal sections, each a series resistance R/Nn with capacitance C/(2Nn) to ground at either end. Time in units of RC is th. For two sections, u1 and u2 are the voltages of the middle and far-end nodes divided by V₀; the source node has value 1. Kirchhoff's current law gives du1/dth = 4(1 − 2·u1 + u2) and du2/dth = 8(u1 − u2). The theorems take explicit two-exponential expressions for u1 and u2 as given. A node's mean (Elmore) delay m, in units of RC, is the integral over th of one minus its scaled voltage. The variable x is the distance from the source divided by the line's length.
-/

open Real

namespace StepResponseAndMeanDelayOf

/-- In the two-section ladder, the given voltages u1 and u2, with decay rates 8 − 4√2 and 8 + 4√2, satisfy Kirchhoff's current law at the middle node, du1/dth = 4(1 − 2·u1 + u2), for th > 0. -/
theorem middle_node_voltage_satisfies_current_law (th u1 u2 : ℝ) (hth : 0 < th)
    (eu1 : u1 = 1 - ((1 + √2) / 2 * exp ((-(8 - 4 * √2)) * th) - (1 - √2) / 2 * exp ((-(8 + 4 * √2)) * th)) / √2)
    (eu2 : u2 = 1 - (√2 + 1) / 2 * exp ((-(8 - 4 * √2)) * th) + (√2 - 1) / 2 * exp ((-(8 + 4 * √2)) * th)) :
    deriv (fun th ↦ 1 - ((1 + √2) / 2 * exp ((-(8 - 4 * √2)) * th) - (1 - √2) / 2 * exp ((-(8 + 4 * √2)) * th)) / √2) th = 4 * (1 - 2 * u1 + u2) := by
  subst eu2 eu1
  have hder : HasDerivAt (fun th ↦ 1 - ((1 + √2) / 2 * exp ((-(8 - 4 * √2)) * th) - (1 - √2) / 2 * exp ((-(8 + 4 * √2)) * th)) / √2) _ th :=
    (((((hasDerivAt_id' _).const_mul (-(8 - 4 * √2))).exp.const_mul ((1 + √2) / 2)).fun_sub (((hasDerivAt_id' _).const_mul (-(8 + 4 * √2))).exp.const_mul ((1 - √2) / 2))).div_const (√2)).const_sub 1
  rw [hder.deriv]
  field_simp
  ring

/-- In the two-section ladder, the given voltages u1 and u2 satisfy Kirchhoff's current law at the open far end, du2/dth = 8(u1 − u2), for th > 0. -/
theorem far_end_voltage_satisfies_current_law (th u1 u2 : ℝ) (hth : 0 < th)
    (eu1 : u1 = 1 - ((1 + √2) / 2 * exp ((-(8 - 4 * √2)) * th) - (1 - √2) / 2 * exp ((-(8 + 4 * √2)) * th)) / √2)
    (eu2 : u2 = 1 - (√2 + 1) / 2 * exp ((-(8 - 4 * √2)) * th) + (√2 - 1) / 2 * exp ((-(8 + 4 * √2)) * th)) :
    deriv (fun th ↦ 1 - (√2 + 1) / 2 * exp ((-(8 - 4 * √2)) * th) + (√2 - 1) / 2 * exp ((-(8 + 4 * √2)) * th)) th = 8 * (u1 - u2) := by
  subst eu2 eu1
  have hder : HasDerivAt (fun th ↦ 1 - (√2 + 1) / 2 * exp ((-(8 - 4 * √2)) * th) + (√2 - 1) / 2 * exp ((-(8 + 4 * √2)) * th)) _ th :=
    ((((hasDerivAt_id' _).const_mul (-(8 - 4 * √2))).exp.const_mul ((√2 + 1) / 2)).const_sub 1).fun_add (((hasDerivAt_id' _).const_mul (-(8 + 4 * √2))).exp.const_mul ((√2 - 1) / 2))
  rw [hder.deriv]
  grind

/-- For th > 0, the far-end voltage of the two-section ladder has the time derivative 2√2·(exp(−(8 − 4√2)·th) − exp(−(8 + 4√2)·th)). -/
theorem far_end_slope_is_difference_of_exponentials (th : ℝ) (hth : 0 < th) :
    deriv (fun th ↦ 1 - (√2 + 1) / 2 * exp ((-(8 - 4 * √2)) * th) + (√2 - 1) / 2 * exp ((-(8 + 4 * √2)) * th)) th = 2 * √2 * (exp ((-(8 - 4 * √2)) * th) - exp ((-(8 + 4 * √2)) * th)) := by
  have hder : HasDerivAt (fun th ↦ 1 - (√2 + 1) / 2 * exp ((-(8 - 4 * √2)) * th) + (√2 - 1) / 2 * exp ((-(8 + 4 * √2)) * th)) _ th :=
    ((((hasDerivAt_id' _).const_mul (-(8 - 4 * √2))).exp.const_mul ((√2 + 1) / 2)).const_sub 1).fun_add (((hasDerivAt_id' _).const_mul (-(8 + 4 * √2))).exp.const_mul ((√2 - 1) / 2))
  rw [hder.deriv]
  grind

/-- For positive x and Nn, the parabola m(x) = x − x²/2 satisfies the difference equation for the mean delays of a ladder with node spacing 1/Nn: Nn²·(2m(x) − m(x − 1/Nn) − m(x + 1/Nn)) = 1. -/
theorem parabola_satisfies_mean_delay_difference_equation (x Nn : ℝ) (hx : 0 < x) (hNn : 0 < Nn) :
    Nn ^ 2 * (2 * (x - x ^ 2 / 2) - (x - 1 / Nn - (x - 1 / Nn) ^ 2 / 2) - (x + 1 / Nn - (x + 1 / Nn) ^ 2 / 2)) = 1 := by
  field_simp
  ring

end StepResponseAndMeanDelayOf
